import Mathlib

/-!
# Balance of electromigration and thermomigration forces on Bi in a SnBi solder joint

A SnBi solder joint is modelled as a homogeneous, stress-free layer along x, with Bi as its only mobile species and a linear temperature profile. The midplane temperature is tt, the gradient dT/dx is g, and the conventional current density along +x is jj. Further, ee is the positive elementary charge, rr the resistivity, z the effective charge number of Bi and q its heat of transport per atom; rr, z and q are constants.

The premises are the forces on a Bi atom at the midplane, positive along +x: z·ee·rr·jj from electromigration and −q·g/tt from thermomigration. Their sum is the net force fplus. The net force with the current reversed to −jj and the temperatures unchanged is fminus. The signed gradient g0sym is defined as z·ee·rr·jj·tt/q and is called the balancing gradient for the current jj.
-/

open Real

namespace BalanceOfElectromigrationAndThermomigrationForces

/-- In the same temperature profile, the net midplane forces for the currents jj and −jj add up to twice the thermomigration force, −2·q·g/tt. -/
theorem net_forces_for_opposite_currents_sum_to_twice_thermomigration_force (z q jj g ee rr tt fminus fplus : ℝ) (hee : 0 < ee) (hrr : 0 < rr) (htt : 0 < tt)
    (efminus : fminus = (-z) * ee * rr * jj - q * g / tt)
    (efplus : fplus = z * ee * rr * jj - q * g / tt) :
    fplus + fminus = (-2) * q * g / tt := by
  subst efplus efminus
  ring

/-- At the gradient g0sym, the thermomigration force at the midplane is equal and opposite to the electromigration force. -/
theorem forces_cancel_at_balancing_gradient (z q jj ee rr tt g0sym : ℝ) (hee : 0 < ee) (hrr : 0 < rr) (htt : 0 < tt) (hne : q ≠ 0)
    (eg0sym : g0sym = z * ee * rr * jj * tt / q) :
    q * g0sym / tt = z * ee * rr * jj := by
  subst eg0sym
  field_simp

/-- For nonzero g0sym, the net midplane force at the gradient g is the electromigration force times 1 − g/g0sym. -/
theorem net_force_in_terms_of_balancing_gradient (z q jj g ee rr tt fplus g0sym : ℝ) (hee : 0 < ee) (hrr : 0 < rr) (htt : 0 < tt)
    (hne : q ≠ 0) (hne1 : g0sym ≠ 0) (efplus : fplus = z * ee * rr * jj - q * g / tt)
    (eg0sym : g0sym = z * ee * rr * jj * tt / q) :
    fplus = z * ee * rr * jj * (1 - g / g0sym) := by
  subst eg0sym efplus
  grind

/-- At the gradient −g0sym, the net midplane force is twice the electromigration force. -/
theorem net_force_doubles_at_reversed_balancing_gradient (z q jj ee rr tt g0sym : ℝ) (hee : 0 < ee) (hrr : 0 < rr) (htt : 0 < tt) (hne : q ≠ 0)
    (eg0sym : g0sym = z * ee * rr * jj * tt / q) :
    z * ee * rr * jj - q * (-g0sym) / tt = 2 * z * ee * rr * jj := by
  subst eg0sym
  field_simp
  ring

/-- If the net midplane forces for the two current directions at one gradient g have a nonzero sum, the balancing gradient equals −g·(fplus − fminus)/(fplus + fminus). -/
theorem balancing_gradient_from_current_reversal (z q jj g ee rr tt fminus fplus g0sym : ℝ) (hee : 0 < ee) (hrr : 0 < rr) (htt : 0 < tt)
    (hne : q ≠ 0) (hne1 : fplus + fminus ≠ 0)
    (efminus : fminus = (-z) * ee * rr * jj - q * g / tt)
    (efplus : fplus = z * ee * rr * jj - q * g / tt)
    (eg0sym : g0sym = z * ee * rr * jj * tt / q) :
    (-g) * (fplus - fminus) / (fplus + fminus) = g0sym := by
  subst eg0sym efplus efminus
  grind

end BalanceOfElectromigrationAndThermomigrationForces
